import Mathlib

/-!
# Tunnel magnetoresistance under the square-root and product laws

Two identical ferromagnetic electrodes are separated by a barrier, and their magnetisations are parallel or antiparallel. Spin is conserved, and the conductances of the two spin channels add. The magnetoresistance is (G_P − G_AP)/G_AP, where G_P and G_AP are the conductances for parallel and antiparallel magnetisations.

Two laws for the conductance of one spin are compared. In the product law it is proportional to the product of the densities of states of the two electrodes for that spin. In the square-root law it is proportional to the square root of this product, as for elastic tunnelling through single defects, averaged over a uniform distribution in depth and energy in a thick barrier. The square-root law gives the magnetoresistance 1/√(1 − pL²) − 1.

For parallel magnetisations, a and b are the spin-up and spin-down densities of states of each electrode. The polarisation of each electrode is pL = (a − b)/(a + b).
-/

open Real

namespace TunnelMagnetoresistanceUnderTheSquareRoot

/-- The magnetoresistance of the product law, (a² + b²)/(2ab) − 1, equals 2pL²/(1 − pL²). -/
theorem product_law_magnetoresistance_in_terms_of_polarisation (a b pL : ℝ) (ha : 0 < a) (hb : 0 < b) (hne : 1 - pL ^ 2 ≠ 0)
    (epL : pL = (a - b) / (a + b)) :
    (a ^ 2 + b ^ 2) / (2 * a * b) - 1 = 2 * pL ^ 2 / (1 - pL ^ 2) := by
  subst epL
  grind

/-- The magnetoresistance of the square-root law equals that of the product law, 2pL²/(1 − pL²), times s/(2(1 + s)), where s = √(1 − pL²). -/
theorem square_root_law_magnetoresistance_eq_product_law_times_factor (a b pL : ℝ) (ha : 0 < a) (hb : 0 < b) (hne : √(1 - pL ^ 2) ≠ 0)
    (hne1 : 2 * (1 + √(1 - pL ^ 2)) ≠ 0) (hne2 : 1 - pL ^ 2 ≠ 0)
    (epL : pL = (a - b) / (a + b)) :
    1 / √(1 - pL ^ 2) - 1 = 2 * pL ^ 2 / (1 - pL ^ 2) * √(1 - pL ^ 2) / (2 * (1 + √(1 - pL ^ 2))) := by
  subst epL
  grind

end TunnelMagnetoresistanceUnderTheSquareRoot
